import Mathlib

/-!
# Sensitivity of the misfit in the Frank–van der Merwe model

A long row of atoms with free ends, joined by springs of constant k, lies on a sinusoidal substrate potential of period b and height W. The springs have natural length b(1 − f), with misfit f > 0. In registry with the substrate, the row has atomic spacing b and is under tension. The symbol t is this tension times b. The symbol g is the energy of the row with one compressed soliton far from the ends, which shortens the row by one period b, minus the energy of the registered row with the same number of atoms. The symbol l = √(kb²/(2W)) is the soliton's width, counted in atoms. In the continuum model without thermal motion, f = 2t/(π·l·(g + t)). The theorems take this formula as given and differentiate its natural logarithm, for positive l, g and t.
-/

open Real

namespace SensitivityOfTheMisfitInThe

/-- The derivative of ln f with respect to t, the tension times the period, is g/(t(g + t)) at fixed soliton energy g and width l. -/
theorem deriv_log_misfit_wrt_tension_energy (l g t : ℝ) (hl : 0 < l) (hg : 0 < g) (ht : 0 < t) :
    deriv (fun t ↦ log (2 * t / (π * l * (g + t)))) t = g / (t * (g + t)) := by
  have hder : HasDerivAt (fun t ↦ log (2 * t / (π * l * (g + t)))) _ t :=
    (((hasDerivAt_id' _).const_mul 2).fun_div (((hasDerivAt_id' _).const_add g).const_mul (π * l)) (by positivity)).log (by positivity)
  rw [hder.deriv]
  field_simp
  ring

/-- The derivative of ln f with respect to the soliton energy g is −1/(g + t) at fixed t and l. -/
theorem deriv_log_misfit_wrt_soliton_energy (l g t : ℝ) (hl : 0 < l) (hg : 0 < g) (ht : 0 < t) :
    deriv (fun g ↦ log (2 * t / (π * l * (g + t)))) g = (-1) / (g + t) := by
  have hder : HasDerivAt (fun g ↦ log (2 * t / (π * l * (g + t)))) _ g :=
    ((hasDerivAt_const _ (2 * t)).fun_div (((hasDerivAt_id' _).add_const t).const_mul (π * l)) (by positivity)).log (by positivity)
  rw [hder.deriv]
  field_simp
  ring

/-- The derivative of ln f with respect to the soliton width l is −1/l at fixed g and t. -/
theorem deriv_log_misfit_wrt_soliton_width (l g t : ℝ) (hl : 0 < l) (hg : 0 < g) (ht : 0 < t) :
    deriv (fun l ↦ log (2 * t / (π * l * (g + t)))) l = (-1) / l := by
  have hder : HasDerivAt (fun l ↦ log (2 * t / (π * l * (g + t)))) _ l :=
    ((hasDerivAt_const _ (2 * t)).fun_div (((hasDerivAt_id' _).const_mul π).mul_const (g + t)) (by positivity)).log (by positivity)
  rw [hder.deriv]
  field_simp
  ring

end SensitivityOfTheMisfitInThe
